import Mathlib

/-!
# Flow factor of a squeeze film between walls with unequal slip

An isothermal ideal gas of constant viscosity μ is squeezed from a thin gap of height d between impermeable walls without tangential motion; inertia is neglected. At each wall the tangential gas velocity equals the slip length times its derivative along the normal into the gas. The slip lengths are a (lower wall) and b (upper wall). The volume flux per unit width is then −(d³·Ff/(12μ))∇p, where ∇p is the in-plane pressure gradient and the flow factor is

Ff = (d² + 4d(a + b) + 12ab)/(d(d + a + b)).

The effective slip length, the common slip length of two equal walls giving the same flux, is

leff = (d(a + b) + 4ab)/(2(d + a + b)).

The theorems take these expressions as given and establish algebraic identities and derivatives for positive d, a and b.
-/

open Real

namespace FlowFactorOfASqueezeFilm

/-- When both walls have the same slip length a, the flow factor reduces to 1 + 6a/d. -/
theorem flow_factor_of_equal_slip_lengths (d a : ℝ) (hd : 0 < d) (ha : 0 < a) :
    (d ^ 2 + 4 * d * (a + a) + 12 * a * a) / (d * (d + a + a)) = 1 + 6 * a / d := by
  field_simp
  ring

/-- The flow factor equals 1 + 3(a + b)/d, the equal-slip formula at the mean slip length (a + b)/2, minus the correction 3(a − b)²/(d(d + a + b)). -/
theorem flow_factor_eq_mean_slip_formula_sub_correction (d a b Ff : ℝ) (hd : 0 < d) (ha : 0 < a) (hb : 0 < b)
    (eFf : Ff = (d ^ 2 + 4 * d * (a + b) + 12 * a * b) / (d * (d + a + b))) :
    Ff = 1 + 3 * (a + b) / d - 3 * (a - b) ^ 2 / (d * (d + a + b)) := by
  subst eFf
  field_simp
  ring

/-- At fixed gap height d and upper slip length b, the derivative of the flow factor with respect to the lower slip length a is 3(d + 2b)²/(d(d + a + b)²). -/
theorem deriv_flow_factor_wrt_lower_slip_length (d a b : ℝ) (hd : 0 < d) (ha : 0 < a) (hb : 0 < b) :
    deriv (fun a ↦ (d ^ 2 + 4 * d * (a + b) + 12 * a * b) / (d * (d + a + b))) a = 3 * (d + 2 * b) ^ 2 / (d * (d + a + b) ^ 2) := by
  have hder : HasDerivAt (fun a ↦ (d ^ 2 + 4 * d * (a + b) + 12 * a * b) / (d * (d + a + b))) _ a :=
    (((((hasDerivAt_id' _).add_const b).const_mul (4 * d)).const_add (d ^ 2)).fun_add (((hasDerivAt_id' _).const_mul 12).mul_const b)).fun_div ((((hasDerivAt_id' _).const_add d).add_const b).const_mul d) (by positivity)
  rw [hder.deriv]
  field_simp
  ring

/-- The equal-slip formula evaluated at the effective slip length, 1 + 6·leff/d, equals the flow factor Ff for slip lengths a and b. -/
theorem effective_slip_length_reproduces_flow_factor (d a b Ff leff : ℝ) (hd : 0 < d) (ha : 0 < a) (hb : 0 < b)
    (eFf : Ff = (d ^ 2 + 4 * d * (a + b) + 12 * a * b) / (d * (d + a + b)))
    (eleff : leff = (d * (a + b) + 4 * a * b) / (2 * (d + a + b))) :
    1 + 6 * leff / d = Ff := by
  subst eleff eFf
  field_simp
  ring

/-- At fixed slip lengths a and b, the derivative of the effective slip length with respect to the gap height d is (a − b)²/(2(d + a + b)²). -/
theorem deriv_effective_slip_length_wrt_gap (d a b : ℝ) (hd : 0 < d) (ha : 0 < a) (hb : 0 < b) :
    deriv (fun d ↦ (d * (a + b) + 4 * a * b) / (2 * (d + a + b))) d = (a - b) ^ 2 / (2 * (d + a + b) ^ 2) := by
  have hder : HasDerivAt (fun d ↦ (d * (a + b) + 4 * a * b) / (2 * (d + a + b))) _ d :=
    (((hasDerivAt_id' _).mul_const (a + b)).add_const (4 * a * b)).fun_div ((((hasDerivAt_id' _).add_const a).add_const b).const_mul 2) (by positivity)
  rw [hder.deriv]
  field_simp
  ring

end FlowFactorOfASqueezeFilm
